import Mathlib

/-!
# Algebra of the Jemmis mno rule for condensed boranes and fused carbon rings

A framework has m cages, each joined to one earlier cage; no atom lies in three. A cage whose closed parent has v vertices is assumed to have v + 1 bonding orbitals (Wade's rule). Joined cages have one bonding orbital in common per atom of a shared ring, none for a single shared atom. A closed shell fills all bonding orbitals.

Here vs is the parents' total vertex count, s counts shared atoms, o single-atom junctions, p missing vertices, q caps, and n vertex atoms including caps. k counts edge-fused planar carbon rings, each treated as a bipyramid missing both apices. BH supplies 2 skeletal electrons, shared boron 3, CH 3 and shared carbon 4. The closed-shell charge, in elementary charges, is the electron supply minus twice the required skeletal pairs. All variables are taken as positive reals.
-/

open Real

namespace AlgebraOfTheJemmisMnoRule

/-- With n = vs − s − p + q vertex atoms, the mno count m + n + o + p − q equals the vs + m bonding orbitals of the separate cages minus the s − o that they have in common. -/
theorem mno_count_eq_bonding_orbital_count (m o p q s vs : ℝ) (hm : 0 < m) (ho : 0 < o) (hp : 0 < p) (hq : 0 < q) (hs : 0 < s)
    (hvs : 0 < vs) :
    m + (vs - s - p + q) + o + p - q = vs + m - (s - o) := by
  ring

/-- For two closed, uncapped boron cages, the electrons supplied by n − s BH units and s shared atoms, minus twice the 2 + n + o skeletal pairs, give the charge s − 4 − 2o, independent of n. -/
theorem closed_shell_charge_of_two_boron_cages (n o s : ℝ) (hn : 0 < n) (ho : 0 < o) (hs : 0 < s) :
    2 * (n - s) + 3 * s - 2 * (2 + n + o) = s - 4 - 2 * o := by
  ring

/-- For k fused rings with n atoms, subtracting one σ pair for each of the n + k − 1 edges from the mno count of k + n + 2k pairs leaves 4k + 2 π electrons. -/
theorem fused_rings_pi_electron_count_eq_four_k_add_two (n k : ℝ) (hn : 0 < n) (hk : 0 < k) :
    2 * (k + n + 2 * k - (n + k - 1)) = 4 * k + 2 := by
  ring

/-- For k fused carbon rings, the electrons supplied by n − 2(k − 1) CH units and 2(k − 1) shared carbon atoms, minus twice the n + 3k skeletal pairs, give the charge n − (4k + 2). -/
theorem closed_shell_charge_of_fused_carbon_rings (n k : ℝ) (hn : 0 < n) (hk : 0 < k) :
    3 * (n - 2 * (k - 1)) + 4 * 2 * (k - 1) - 2 * (n + 3 * k) = n - (4 * k + 2) := by
  ring

end AlgebraOfTheJemmisMnoRule
